import Mathlib

/-!
# Dissolution and growth of metal particles on a common conductor

Spherical metal particles on a conductor share one electrode potential and exchange atoms through a solution of their ions. A particle has radius r, molar volume Vm and surface energy gam. Its equilibrium potential differs from that of bulk metal by −2·gam·Vm/(nF·r); at the critical radius rs it equals the shared potential.

nF is the ion's charge number times the Faraday constant, RT the gas constant times temperature. Ions diffuse with coefficient D in a steady field around an isolated sphere; rho is the distance from its centre, cc the concentration far away and dc the surface concentration minus cc. The current density icur, positive for dissolution, is linear in the overpotential, with exchange current density i0s. x is nF/RT times the shared potential minus the particle's equilibrium potential at ion concentration cc.
-/

open Real

namespace DissolutionAndGrowthOfMetalParticles

/-- For the concentration field cc + dc·r/rho around a sphere, Fick's law gives the outward flux density D·dc/r at the surface. -/
theorem surface_flux_of_steady_diffusion_field (r cc D dc : ℝ) (hr : 0 < r) (hcc : 0 < cc) (hD : 0 < D) (hdc : 0 < dc) :
    (-D) * deriv (fun rho ↦ cc + dc * r / rho) r = D * dc / r := by
  have hder : HasDerivAt (fun rho ↦ cc + dc * r / rho) _ r :=
    ((hasDerivAt_const _ (dc * r)).fun_div (hasDerivAt_id' _) (by positivity)).const_add cc
  rw [hder.deriv]
  field_simp
  ring

/-- The current density i0s·x/(1 + i0s·r/(nF·D·cc)) satisfies the linear rate law in which x is reduced by icur·r/(nF·D·cc), the relative excess of ions at the surface. -/
theorem current_density_satisfies_rate_law_with_diffusion (r nF i0s x cc D icur : ℝ) (hr : 0 < r) (hnF : 0 < nF) (hi0s : 0 < i0s) (hx : 0 < x)
    (hcc : 0 < cc) (hD : 0 < D) (eicur : icur = i0s * x / (1 + i0s * r / (nF * D * cc))) :
    icur = i0s * (x - icur * r / (nF * D * cc)) := by
  subst eicur
  field_simp
  ring

/-- With the equilibrium potentials for the radii rs and r inserted, the linear rate law without a diffusion correction gives the rate of change of the radius as 2·gam·Vm²·i0s/(nF·RT) times (1/rs − 1/r). -/
theorem radius_growth_rate_under_reaction_control (r rs Vm gam nF RT i0s : ℝ) (hr : 0 < r) (hrs : 0 < rs) (hVm : 0 < Vm) (hgam : 0 < gam)
    (hnF : 0 < nF) (hRT : 0 < RT) (hi0s : 0 < i0s) :
    (-(Vm / nF)) * (i0s * nF / RT) * ((-2) * gam * Vm / (nF * rs) - (-2) * gam * Vm / (nF * r)) = 2 * gam * Vm ^ 2 * i0s / (nF * RT) * (1 / rs - 1 / r) := by
  field_simp
  ring

end DissolutionAndGrowthOfMetalParticles
